import Mathlib

/-!
# Heat source near adiabatic walls: five-node network and image sources

Steady heating near adiabatic die walls is treated by mirror images. In the wall-free network, four nodes form a square with conductance gs per side. Each joins a hub through conductance cs; the hub joins the sink through resistance ps. As, Bs, Cs are a node's temperature rise per power fed to it, for equal-magnitude powers whose signs around the square are ++++, ++−− and +−+−, respectively. R0s, R1s, R2s are the self, side and diagonal resistances: the rise per power at a single heated node, its neighbour and the opposite node. The formulas for these six quantities are premises.

In the continuous die, with uniform thermal conductivity ks and adiabatic top face z = 0, a surface point source of power Qs contributes the rise Qs/(2π·ks·r) at distance r. The field point is (x, y, z).
-/

open Real

namespace HeatSourceNearAdiabaticWallsFive

/-- The self resistance, twice the side resistance and the diagonal resistance add up to As, the temperature-to-power ratio of the uniform pattern. -/
theorem self_side_diagonal_sum_eq_uniform_ratio (gs cs ps As Bs Cs R0s R1s R2s : ℝ) (hgs : 0 < gs) (hcs : 0 < cs) (hps : 0 < ps)
    (eAs : As = 1 / cs + 4 * ps) (eBs : Bs = 1 / (cs + 2 * gs))
    (eCs : Cs = 1 / (cs + 4 * gs)) (eR0s : R0s = (As + 2 * Bs + Cs) / 4)
    (eR1s : R1s = (As - Cs) / 4) (eR2s : R2s = (As - 2 * Bs + Cs) / 4) :
    R0s + 2 * R1s + R2s = As := by
  subst eR2s eR1s eR0s eCs eBs eAs
  ring

/-- For a point source at the origin, on the wall x = 0, the source and its coinciding image together give the temperature rise Qs/(π·ks·r) at distance r = √(x² + y² + z²) > 0, twice that of the source alone. -/
theorem edge_source_and_image_give_doubled_field (x y z Qs ks : ℝ) (hQs : 0 < Qs) (hks : 0 < ks)
    (hne : 2 * π * ks * √((x - 0) ^ 2 + (y - 0) ^ 2 + z ^ 2) ≠ 0)
    (hne1 : 2 * π * ks * √((x + 0) ^ 2 + (y - 0) ^ 2 + z ^ 2) ≠ 0)
    (hne2 : π * ks * √(x ^ 2 + y ^ 2 + z ^ 2) ≠ 0) :
    Qs / (2 * π * ks * √((x - 0) ^ 2 + (y - 0) ^ 2 + z ^ 2)) + Qs / (2 * π * ks * √((x + 0) ^ 2 + (y - 0) ^ 2 + z ^ 2)) = Qs / (π * ks * √(x ^ 2 + y ^ 2 + z ^ 2)) := by
  ring

/-- The self resistance minus the diagonal resistance equals Bs, the temperature-to-power ratio of the pattern ++−−. -/
theorem self_minus_diagonal_eq_two_sided_ratio (gs cs ps Bs As Cs R0s R2s : ℝ) (hgs : 0 < gs) (hcs : 0 < cs) (hps : 0 < ps)
    (eBs : Bs = 1 / (cs + 2 * gs)) (eAs : As = 1 / cs + 4 * ps)
    (eCs : Cs = 1 / (cs + 4 * gs)) (eR0s : R0s = (As + 2 * Bs + Cs) / 4)
    (eR2s : R2s = (As - 2 * Bs + Cs) / 4) :
    R0s - R2s = Bs := by
  subst eR2s eR0s eCs eAs eBs
  ring

/-- The self resistance minus twice the side resistance plus the diagonal resistance equals Cs, the temperature-to-power ratio of the alternating pattern +−+−. -/
theorem self_side_diagonal_alternating_sum_eq_alternating_ratio (gs cs ps Cs As Bs R0s R1s R2s : ℝ) (hgs : 0 < gs) (hcs : 0 < cs) (hps : 0 < ps)
    (eCs : Cs = 1 / (cs + 4 * gs)) (eAs : As = 1 / cs + 4 * ps)
    (eBs : Bs = 1 / (cs + 2 * gs)) (eR0s : R0s = (As + 2 * Bs + Cs) / 4)
    (eR1s : R1s = (As - Cs) / 4) (eR2s : R2s = (As - 2 * Bs + Cs) / 4) :
    R0s - 2 * R1s + R2s = Cs := by
  subst eR2s eR1s eR0s eBs eAs eCs
  ring

/-- The conductance of a side of the square follows from the pattern ratios as gs = (1/Cs − 1/Bs)/2. -/
theorem side_conductance_from_pattern_ratios (gs cs Bs Cs : ℝ) (hgs : 0 < gs) (hcs : 0 < cs) (eBs : Bs = 1 / (cs + 2 * gs))
    (eCs : Cs = 1 / (cs + 4 * gs)) :
    (1 / Cs - 1 / Bs) / 2 = gs := by
  subst eCs eBs
  field_simp
  ring

/-- The conductance between an outer node and the hub follows from the pattern ratios as cs = 2/Bs − 1/Cs. -/
theorem hub_conductance_from_pattern_ratios (gs cs Bs Cs : ℝ) (hgs : 0 < gs) (hcs : 0 < cs) (eBs : Bs = 1 / (cs + 2 * gs))
    (eCs : Cs = 1 / (cs + 4 * gs)) :
    2 / Bs - 1 / Cs = cs := by
  subst eCs eBs
  field_simp
  ring

/-- The resistance between hub and sink follows from the uniform pattern ratio and the node-to-hub conductance as ps = (As − 1/cs)/4. -/
theorem sink_resistance_from_uniform_ratio (cs ps As : ℝ) (hcs : 0 < cs) (hps : 0 < ps) (eAs : As = 1 / cs + 4 * ps) :
    (As - 1 / cs) / 4 = ps := by
  subst eAs
  ring

end HeatSourceNearAdiabaticWallsFive
